import Mathlib

/-!
# Equilibrium yield of Caro's acid in a sulfuric-peroxide mixture

A closed ideal liquid reaches the equilibrium H₂SO₄ + H₂O₂ ⇌ H₂SO₅ + H₂O with constant K. Initial concentrations (mol/kg) are a (acid), b (peroxide) and w (water), all positive, without H₂SO₅ (Caro's acid). The H₂SO₅ concentration is x, and the peroxide conversion is Y = x/b. Equilibrium means that Ff = K(a−x)(b−x) − x(w+x) vanishes.

In a two-site model, independent sites H₂SO₄/H₂SO₅ (concentration a) and H₂O/H₂O₂ (concentration b+w) each hold zero or one transferable oxygen atom. Empty sites have statistical weight 1, filled ones Kz and z respectively. Oxygen balance requires the filled sites to total b.

Write Gm = K(a−b)+w, Bt = K(a+b)+w and Dd = Gm²+4Kb(a+w). The equilibrium values of z and x are zf = 2b/(Gm+√Dd) and xf = 2Kab/(Bt+√Dd). With r the molar mass ratio H₂O₂/H₂O, cw = w+rb stays fixed when peroxide replaces an equal mass of water.
-/

open Real

namespace EquilibriumYieldOfCaroSAcid

/-- The weights 1, z, Kz and Kz² of the four states of a pair of sites sum to the product (1 + Kz)(1 + z). -/
theorem two_site_weight_sum_factorizes (K z : ℝ) (hK : 0 < K) (hz : 0 < z) :
    1 + z + K * z + K * z ^ 2 = (1 + K * z) * (1 + z) := by
  ring

/-- The two states containing H₂SO₅ make up the fraction Kz/(1 + Kz) of the total weight. -/
theorem acid_site_filling_probability (K z : ℝ) (hK : 0 < K) (hz : 0 < z) :
    (K * z + K * z ^ 2) / (1 + z + K * z + K * z ^ 2) = K * z / (1 + K * z) := by
  field_simp
  ring

/-- The mean concentration of filled sites minus b, multiplied by (1 + z)(1 + Kz), equals the quadratic K(a + w)z² + Gm·z − b. -/
theorem oxygen_balance_clears_to_quadratic (a b w K z Gm : ℝ) (ha : 0 < a) (hb : 0 < b) (hw : 0 < w) (hK : 0 < K) (hz : 0 < z)
    (eGm : Gm = K * (a - b) + w) :
    (a * K * z / (1 + K * z) + (b + w) * z / (1 + z) - b) * (1 + z) * (1 + K * z) = K * (a + w) * z ^ 2 + Gm * z - b := by
  subst eGm
  field_simp
  ring

/-- At z = zf, the two-site H₂SO₅ concentration aKz/(1 + Kz) equals xf = 2Kab/(Bt + √Dd), provided the denominators are nonzero. -/
theorem two_site_yield_eq_closed_form (a b w K Bt Gm Dd xf zf : ℝ) (ha : 0 < a) (hb : 0 < b) (hw : 0 < w) (hK : 0 < K)
    (hne : Bt + √Dd ≠ 0) (hne1 : Gm + √Dd ≠ 0) (hne2 : 1 + K * zf ≠ 0)
    (eBt : Bt = K * (a + b) + w) (eGm : Gm = K * (a - b) + w)
    (eDd : Dd = Gm ^ 2 + 4 * K * b * (a + w)) (exf : xf = 2 * K * a * b / (Bt + √Dd))
    (ezf : zf = 2 * b / (Gm + √Dd)) :
    a * K * zf / (1 + K * zf) = xf := by
  subst ezf exf eDd eGm eBt
  grind

/-- The mass-action function Ff expands to (K − 1)x² − [K(a + b) + w]x + Kab. -/
theorem mass_action_function_expands_to_quadratic (a b w K x Ff : ℝ) (ha : 0 < a) (hb : 0 < b) (hw : 0 < w) (hK : 0 < K) (hx : 0 < x)
    (eFf : Ff = K * (a - x) * (b - x) - x * (w + x)) :
    Ff = (K - 1) * x ^ 2 - (K * (a + b) + w) * x + K * a * b := by
  subst eFf
  ring

/-- The derivative of the mass-action function K(a − x)(b − x) − x(w + x) with respect to the H₂SO₅ concentration x is −K(a + b − 2x) − (w + 2x). -/
theorem mass_action_function_derivative (a b w K x : ℝ) (ha : 0 < a) (hb : 0 < b) (hw : 0 < w) (hK : 0 < K) (hx : 0 < x) :
    deriv (fun x ↦ K * (a - x) * (b - x) - x * (w + x)) x = (-K) * (a + b - 2 * x) - (w + 2 * x) := by
  have hder : HasDerivAt (fun x ↦ K * (a - x) * (b - x) - x * (w + x)) _ x :=
    ((((hasDerivAt_id' _).const_sub a).const_mul K).fun_mul ((hasDerivAt_id' _).const_sub b)).fun_sub ((hasDerivAt_id' _).fun_mul ((hasDerivAt_id' _).const_add w))
  rw [hder.deriv]
  ring

/-- The discriminant Bt² − 4(K − 1)Kab of the mass-action quadratic in x equals Dd, the discriminant of the oxygen-balance quadratic in z. -/
theorem mass_action_and_two_site_discriminants_agree (a b w K Bt Gm Dd : ℝ) (ha : 0 < a) (hb : 0 < b) (hw : 0 < w) (hK : 0 < K)
    (eBt : Bt = K * (a + b) + w) (eGm : Gm = K * (a - b) + w)
    (eDd : Dd = Gm ^ 2 + 4 * K * b * (a + w)) :
    Bt ^ 2 - 4 * (K - 1) * K * a * b = Dd := by
  subst eDd eGm eBt
  ring

/-- At fixed a, b and K, the derivative of the closed-form H₂SO₅ concentration xf with respect to the initial water concentration w is −xf/√Dd. -/
theorem yield_derivative_with_respect_to_water (a b w K Gm Dd Bt xf : ℝ) (ha : 0 < a) (hb : 0 < b) (hw : 0 < w) (hK : 0 < K)
    (hne : Bt + √Dd ≠ 0)
    (hne1 : K * (a + b) + w + √((K * (a - b) + w) ^ 2 + 4 * K * b * (a + w)) ≠ 0)
    (hne2 : √Dd ≠ 0) (eGm : Gm = K * (a - b) + w) (eDd : Dd = Gm ^ 2 + 4 * K * b * (a + w))
    (eBt : Bt = K * (a + b) + w) (exf : xf = 2 * K * a * b / (Bt + √Dd)) :
    deriv (fun w ↦ 2 * K * a * b / (K * (a + b) + w + √((K * (a - b) + w) ^ 2 + 4 * K * b * (a + w)))) w = (-xf) / √Dd := by
  subst exf eBt eDd eGm
  have hder : HasDerivAt (fun w ↦ 2 * K * a * b / (K * (a + b) + w + √((K * (a - b) + w) ^ 2 + 4 * K * b * (a + w)))) _ w :=
    (hasDerivAt_const _ (2 * K * a * b)).fun_div (((hasDerivAt_id' _).const_add (K * (a + b))).fun_add (((((hasDerivAt_id' _).const_add (K * (a - b))).fun_pow 2).fun_add (((hasDerivAt_id' _).const_add a).const_mul (4 * K * b))).sqrt (by positivity))) hne1
  rw [hder.deriv]
  field_simp
  ring

/-- With x = Yb and w = cw − rb, the mass-action function divided by b equals K(1 − Y)a − Y·cw + bY[r − Y − K(1 − Y)]. -/
theorem mass_action_function_in_terms_of_conversion (a b K r cw Y : ℝ) (ha : 0 < a) (hb : 0 < b) (hK : 0 < K) (hr : 0 < r) (hcw : 0 < cw)
    (hY : 0 < Y) :
    (K * (a - Y * b) * (b - Y * b) - Y * b * (cw - r * b + Y * b)) / b = K * (1 - Y) * a - Y * cw + b * Y * (r - Y - K * (1 - Y)) := by
  field_simp
  ring

/-- For a − Yb ≠ 0, the expression r − Y − Y(w + Yb)/(a − Yb) equals [ra − Y(a + w + rb)]/(a − Yb). The former is the bracket r − Y − K(1 − Y) with K(1 − Y) replaced by its equilibrium value. -/
theorem conversion_bracket_as_single_fraction (a b w r Y : ℝ) (ha : 0 < a) (hb : 0 < b) (hw : 0 < w) (hr : 0 < r) (hY : 0 < Y)
    (hne : a - Y * b ≠ 0) :
    r - Y - Y * (w + Y * b) / (a - Y * b) = (r * a - Y * (a + w + r * b)) / (a - Y * b) := by
  field_simp
  ring

end EquilibriumYieldOfCaroSAcid
